import Mathlib

/-!
# Labelled oxygen diffusing through an exchanging oxide on silicon

Dissolved ¹⁸O₂ diffuses through a ¹⁶O oxide of fixed thickness L from the gas surface to the silicon. Labelled dissolved atoms are lost to the oxide network at the rate k per atom, and no label returns. The profiles are stationary. D is the diffusivity of dissolved oxygen, n0 the atomic concentration of dissolved oxygen at the gas surface, all of it labelled there, and a = √(D/k) the exchange length.

The interface either consumes all arriving oxygen, so that its dissolved concentration vanishes there, or reacts at first order with the velocity h; then b = D/(h·a). In the concentration profiles, x is the depth below the gas surface. In x / sinh x, the labelled fraction of the oxygen flux into a fully consuming interface, x is instead the reduced thickness L/a.
-/

open Real

namespace LabelledOxygenDiffusingThroughAnExchanging

/-- The labelled concentration profile for a fully consuming interface takes the value n0 at the gas surface. -/
theorem labelled_profile_at_gas_surface (L a n0 : ℝ) (hL : 0 < L) (ha : 0 < a) (hn0 : 0 < n0) :
    n0 * sinh ((L - 0) / a) / sinh (L / a) = n0 := by
  field_simp
  ring

/-- For positive reduced thickness x, the labelled fraction x / sinh x has the derivative (sinh x − x cosh x) / sinh² x with respect to x. -/
theorem deriv_labelled_fraction (x : ℝ) (hx : 0 < x) :
    deriv (fun x ↦ x / sinh x) x = (sinh x - x * cosh x) / (sinh x) ^ 2 := by
  have hder : HasDerivAt (fun x ↦ x / sinh x) _ x :=
    (hasDerivAt_id' _).fun_div (hasDerivAt_id' _).sinh (by positivity)
  rw [hder.deriv]
  ring

/-- For the labelled profile with a first-order interface reaction, the diffusive flux at the silicon equals the reaction velocity h = D/(a·b) times the labelled concentration there. -/
theorem labelled_flux_eq_reaction_rate_at_interface (L a D n0 b : ℝ) (hL : 0 < L) (ha : 0 < a) (hD : 0 < D) (hn0 : 0 < n0) (hb : 0 < b) :
    (-D) * deriv (fun x ↦ n0 * (sinh ((L - x) / a) + b * cosh ((L - x) / a)) / (sinh (L / a) + b * cosh (L / a))) L = D / (a * b) * (n0 * (sinh ((L - L) / a) + b * cosh ((L - L) / a)) / (sinh (L / a) + b * cosh (L / a))) := by
  have hder : HasDerivAt (fun x ↦ n0 * (sinh ((L - x) / a) + b * cosh ((L - x) / a)) / (sinh (L / a) + b * cosh (L / a))) _ L :=
    (((((hasDerivAt_id' _).const_sub L).div_const a).sinh.fun_add ((((hasDerivAt_id' _).const_sub L).div_const a).cosh.const_mul b)).const_mul n0).div_const (sinh (L / a) + b * cosh (L / a))
  rw [hder.deriv]
  simp only [Real.sinh_eq, Real.cosh_eq, Real.tanh_eq_sinh_div_cosh]
  field_simp
  ring

end LabelledOxygenDiffusingThroughAnExchanging
